import Mathlib

/-!
# Comparing the losses of n and n + 1 cascaded L-sections

A cascade of n L-sections matches a source resistance to a load r times larger (r > 1) at one frequency. Every section has the same resistance ratio r^(1/n). All inductors have quality factor Q_c, the capacitors are lossless, and component values follow the lossless design equations. To first order in 1/Q_c, the fraction of available power lost is taken to be Λ(n) = n·√(r^(1/n) − 1)/Q_c.

To compare n with n + 1 sections, put u = r^(1/(n(n+1))), so that the ratio per section is uⁿ⁺¹ for n sections and uⁿ for n + 1. Then Q_c²·[Λ(n)² − Λ(n+1)²] = n²(uⁿ⁺¹ − 1) − (n+1)²(uⁿ − 1). The theorems factor this expression for n = 1, 2 and 3, where u is r^(1/2), r^(1/6) and r^(1/12) respectively. They assume only u > 0; in the circuit u > 1.
-/

open Real

namespace ComparingTheLossesOfNAnd

/-- With u = r^(1/2), the scaled difference of squared first-order losses of one and two sections, Q_c²·[Λ(1)² − Λ(2)²] = u² − 1 − 4(u − 1), factors as (u − 1)·u·(1 − 3/u). -/
theorem squared_loss_difference_one_vs_two_sections_factors (u : ℝ) (hu : 0 < u) :
    u ^ 2 - 1 - 4 * (u - 1) = (u - 1) * u * (1 - 3 / u) := by
  field_simp
  ring

/-- With u = r^(1/6), the scaled difference of squared first-order losses of two and three sections, Q_c²·[Λ(2)² − Λ(3)²] = 4(u³ − 1) − 9(u² − 1), factors as (u − 1)·u²·(4 − 5(1/u + 1/u²)). -/
theorem squared_loss_difference_two_vs_three_sections_factors (u : ℝ) (hu : 0 < u) :
    4 * (u ^ 3 - 1) - 9 * (u ^ 2 - 1) = (u - 1) * u ^ 2 * (4 - 5 * (1 / u + 1 / u ^ 2)) := by
  field_simp
  ring

/-- With u = r^(1/12), the scaled difference of squared first-order losses of three and four sections, Q_c²·[Λ(3)² − Λ(4)²] = 9(u⁴ − 1) − 16(u³ − 1), factors as (u − 1)·u³·(9 − 7(1/u + 1/u² + 1/u³)). -/
theorem squared_loss_difference_three_vs_four_sections_factors (u : ℝ) (hu : 0 < u) :
    9 * (u ^ 4 - 1) - 16 * (u ^ 3 - 1) = (u - 1) * u ^ 3 * (9 - 7 * (1 / u + 1 / u ^ 2 + 1 / u ^ 3)) := by
  field_simp
  ring

end ComparingTheLossesOfNAnd
